import Mathlib

/-!
# Substrate stress under strained stripes in the edge-force model

Thin strained stripes of half-width w lie, singly or with period L, on an isotropic elastic half-space in plane strain. The coordinate x runs across the stripes, measured from a stripe's centre or a lone line force; z is depth. Each stripe is assumed to keep its film stress up to its edges, so it exerts tangential line forces +f at x = −w and −f at x = w. The force per length f is film stress times thickness. Tension is positive.

Taken as given: a line force f along +x has Airy stress function φ = f·z·arctan(x/z)/π and surface stress σxx = −2f/(πx). The array has surface stress σxx = −(2f/L)[cot(π(w−x)/L) + cot(π(w+x)/L)]. With scaled depth t = 2πz/L, σxx vanishes where t·sinh(t) − 2·cosh(t) = ∓2·cos(2πw/L), with the upper sign below stripe centres and the lower below gap centres.
-/

open Real

namespace SubstrateStressUnderStrainedStripesIn

/-- For positive x, z and f, the derivative with respect to x of the Airy stress function of a tangential line force is f·z²/(π(x² + z²)). -/
theorem airy_function_deriv_x (x z f : ℝ) (hx : 0 < x) (hz : 0 < z) (hf : 0 < f) :
    deriv (fun x ↦ f * z * arctan (x / z) / π) x = f * z ^ 2 / (π * (x ^ 2 + z ^ 2)) := by
  have hder : HasDerivAt (fun x ↦ f * z * arctan (x / z) / π) _ x :=
    (((hasDerivAt_id' _).div_const z).arctan.const_mul (f * z)).div_const π
  rw [hder.deriv]
  field_simp
  ring

/-- For positive x, z and f, the derivative with respect to depth z of the Airy stress function of a tangential line force is (f/π)·(arctan(x/z) − xz/(x² + z²)). -/
theorem airy_function_deriv_depth (x z f : ℝ) (hx : 0 < x) (hz : 0 < z) (hf : 0 < f) :
    deriv (fun z ↦ f * z * arctan (x / z) / π) z = f / π * (arctan (x / z) - x * z / (x ^ 2 + z ^ 2)) := by
  have hder : HasDerivAt (fun z ↦ f * z * arctan (x / z) / π) _ z :=
    (((hasDerivAt_id' _).const_mul f).fun_mul ((hasDerivAt_const _ x).fun_div (hasDerivAt_id' _) (by positivity)).arctan).div_const π
  rw [hder.deriv]
  field_simp
  ring

/-- At a point x > 0 off the edge of a single tensile stripe, the surface stresses −2f/(π(x + w)) and 2f/(π(x − w)) of its two edge forces add up to −(4f/π)·w/(w² − x²). -/
theorem single_stripe_surface_stress_from_edge_forces (x f w : ℝ) (hx : 0 < x) (hf : 0 < f) (hw : 0 < w) (hne : π * (x - w) ≠ 0)
    (hne1 : w ^ 2 - x ^ 2 ≠ 0) :
    (-2) * f / (π * (x + w)) + 2 * f / (π * (x - w)) = (-(4 * f / π)) * w / (w ^ 2 - x ^ 2) := by
  grind

/-- Under the centre of a stripe, x = 0, the two-cotangent expression for the surface stress of the array reduces to −(4f/L)·cot(πw/L). -/
theorem array_surface_stress_at_stripe_centre (f w L : ℝ) (hf : 0 < f) (hw : 0 < w) (hL : 0 < L) (hne : tan (π * (w - 0) / L) ≠ 0)
    (hne1 : tan (π * (w + 0) / L) ≠ 0) (hne2 : tan (π * w / L) ≠ 0) :
    (-(2 * f / L)) * (1 / tan (π * (w - 0) / L) + 1 / tan (π * (w + 0) / L)) = (-(4 * f / L)) / tan (π * w / L) := by
  ring

/-- For t > 0, the depth-dependent side t·sinh(t) − 2·cosh(t) of the condition for vanishing σxx has derivative t·cosh(t) − sinh(t) with respect to the scaled depth t. -/
theorem zero_stress_condition_deriv_scaled_depth (t : ℝ) (ht : 0 < t) :
    deriv (fun t ↦ t * sinh t - 2 * cosh t) t = t * cosh t - sinh t := by
  have hder : HasDerivAt (fun t ↦ t * sinh t - 2 * cosh t) _ t :=
    ((hasDerivAt_id' _).fun_mul (hasDerivAt_id' _).sinh).fun_sub ((hasDerivAt_id' _).cosh.const_mul 2)
  rw [hder.deriv]
  ring

end SubstrateStressUnderStrainedStripesIn
